import Mathlib

/-!
# Supply droop along a column array fed from both ends

A row of comparator columns shares one supply rail. Neighbouring taps are joined by a resistance r, and every column draws the same steady current I. Two pads at the same fixed potential feed the rail, the left one through r and the right one through r + Rₓ. The ground return is ideal.

In the theorems, cols is the number of columns, n is the column number counted from the left, and x = Rₓ/r is the extra resistance of the right feed in units of r. All three are treated as positive real numbers. The drop of the rail potential below the pad potential at column n, in units of r·I, is taken as n·(cols + 1 − n + cols·x/(cols + 1 + x))/2.
-/

open Real

namespace SupplyDroopAlongAColumnArray

/-- The drop profile satisfies current conservation at an interior tap: twice the drop at column n minus the drops at its two neighbours equals r·I. -/
theorem drop_profile_satisfies_interior_current_balance (cols n x : ℝ) (hcols : 0 < cols) (hn : 0 < n) (hx : 0 < x) :
    n * (cols + 1 - n + cols * x / (cols + 1 + x)) - (n - 1) * (cols + 2 - n + cols * x / (cols + 1 + x)) / 2 - (n + 1) * (cols - n + cols * x / (cols + 1 + x)) / 2 = 1 := by
  ring

/-- The drop profile satisfies current conservation at the last column: the current arriving along the rail from the left and the current from the right pad add up to the column current I. -/
theorem drop_profile_satisfies_last_column_current_balance (cols x : ℝ) (hcols : 0 < cols) (hx : 0 < x) :
    cols * (1 + cols * x / (cols + 1 + x)) / 2 - (cols - 1) * (2 + cols * x / (cols + 1 + x)) / 2 + cols * (1 + cols * x / (cols + 1 + x)) / (2 * (1 + x)) = 1 := by
  field_simp
  ring

end SupplyDroopAlongAColumnArray
